import Mathlib

/-!
# Columnar grain growth in a film: mean-field radius law and Hillert's distribution

Columnar grains in a film coarsen as a two-dimensional network driven by curvature alone, with uniform boundary mobility M and energy per area γ; Gs is the product Mγ. A grain of radius r, plan-view area A = πr² and n sides obeys the von Neumann–Mullins law dA/dt = (π/3)Mγ(n − 6). The mean-field premise gives n = 3 + 3r/ρ, where ρ (rho) is the mean radius. The relative radius u = r/ρ (uu) is assumed to keep Hillert's distribution, P(u) = 8u/(2 − u)⁴ · exp[−2u/(2 − u)] for 0 ≤ u < 2. The mean diameter D = 2ρ then grows as d(D²)/dt = Mγ.

In the first theorem, x is the radius r. In the second and third, x is the substitution variable 2u/(2 − u), so u = 2x/(2 + x).
-/

open Real

namespace ColumnarGrainGrowthInAFilm

/-- For a grain of radius r with n = 3 + 3r/ρ sides, the von Neumann–Mullins area rate (π/3)Mγ(n − 6) divided by dA/dr equals (Mγ/2)(1/ρ − 1/r). -/
theorem radius_growth_rate_from_von_neumann_mullins_law (x Gs rho : ℝ) (hx : 0 < x) (hGs : 0 < Gs) (hrho : 0 < rho)
    (hne : deriv (fun x ↦ π * x ^ 2) x ≠ 0) :
    π / 3 * Gs * (3 + 3 * x / rho - 6) / deriv (fun x ↦ π * x ^ 2) x = Gs / 2 * (1 / rho - 1 / x) := by
  have hder : HasDerivAt (fun x ↦ π * x ^ 2) _ x :=
    ((hasDerivAt_id' _).fun_pow 2).const_mul π
  rw [hder.deriv]
  field_simp
  ring

/-- With u = 2x/(2 + x) and x > 0, Hillert's distribution satisfies P(u) du/dx = x(2 + x) exp(−x)/4. -/
theorem hillert_density_under_substitution (x : ℝ) (hx : 0 < x) (hne : (2 - 2 * x / (2 + x)) ^ 4 ≠ 0)
    (hne1 : 2 - 2 * x / (2 + x) ≠ 0) :
    8 * (2 * x / (2 + x)) / (2 - 2 * x / (2 + x)) ^ 4 * exp ((-2) * (2 * x / (2 + x)) / (2 - 2 * x / (2 + x))) * deriv (fun x ↦ 2 * x / (2 + x)) x = x * (2 + x) * exp (-x) / 4 := by
  have hder : HasDerivAt (fun x ↦ 2 * x / (2 + x)) _ x :=
    ((hasDerivAt_id' _).const_mul 2).fun_div ((hasDerivAt_id' _).const_add 2) (by positivity)
  rw [hder.deriv]
  field_simp
  ring

/-- With u = 2x/(2 + x) and x > 0, the integrand for the mean relative radius satisfies u P(u) du/dx = x² exp(−x)/2. -/
theorem hillert_mean_integrand_under_substitution (x : ℝ) (hx : 0 < x) (hne : (2 - 2 * x / (2 + x)) ^ 4 ≠ 0)
    (hne1 : 2 - 2 * x / (2 + x) ≠ 0) :
    8 * (2 * x / (2 + x)) ^ 2 / (2 - 2 * x / (2 + x)) ^ 4 * exp ((-2) * (2 * x / (2 + x)) / (2 - 2 * x / (2 + x))) * deriv (fun x ↦ 2 * x / (2 + x)) x = x ^ 2 * exp (-x) / 2 := by
  have hder : HasDerivAt (fun x ↦ 2 * x / (2 + x)) _ x :=
    ((hasDerivAt_id' _).const_mul 2).fun_div ((hasDerivAt_id' _).const_add 2) (by positivity)
  rw [hder.deriv]
  field_simp
  ring

/-- For u > 0 and u ≠ 2, the expression 1/u + 4/(2 − u) − 4/(2 − u)², which for u < 2 is the logarithmic derivative of Hillert's distribution, equals (4 − 3u²)/[u(2 − u)²]. -/
theorem hillert_log_derivative_over_common_denominator (uu : ℝ) (huu : 0 < uu) (hne : 2 - uu ≠ 0) (hne1 : (2 - uu) ^ 2 ≠ 0)
    (hne2 : uu * (2 - uu) ^ 2 ≠ 0) :
    1 / uu + 4 / (2 - uu) - 4 / (2 - uu) ^ 2 = (4 - 3 * uu ^ 2) / (uu * (2 - uu) ^ 2) := by
  field_simp
  ring

end ColumnarGrainGrowthInAFilm
